import Mathlib

/-!
# The Weibull knee of a gate oxide with grain and grain-boundary breakdown paths

A gate oxide fails when the first path through grains (index 1) or along grain boundaries (index 2) conducts. The populations are independent and Weibull distributed, so their cumulative hazards Hᵢ = (t/ηᵢ)^βᵢ at time t add to H; the weibit is ln H. Here b1, b2 are the slopes βᵢ, dl = b1−b2 > 0, and l1, l2 are ln ηᵢ. At the knee time t*, both Hᵢ equal H*; ltk = ln(t*), lHk = ln(H*), u = ln(t/t*), x = t/t*. The hazard rates βᵢHᵢ/t are equal at logarithmic time ltr.

In the column model, grain columns have two sites, boundary columns one. Sites are independently defective with probability p, proportional to t; fully defective columns conduct. Column numbers are Poisson with means m1, m2, giving H = m2·p + m1·p²; m denotes H* = m2²/m1.
-/

open Real

namespace TheWeibullKneeOfAGate

/-- At the logarithmic time ltk = (b1·l1 − b2·l2)/dl, the grain line ln H₁ of the Weibull plot takes the value lHk = (b1·b2/dl)·(l1 − l2). -/
theorem grain_line_at_knee (b2 dl l1 l2 b1 lHk ltk : ℝ) (hb2 : 0 < b2) (hdl : 0 < dl) (eb1 : b1 = b2 + dl)
    (elHk : lHk = b1 * b2 / dl * (l1 - l2)) (eltk : ltk = (b1 * l1 - b2 * l2) / dl) :
    b1 * (ltk - l1) = lHk := by
  subst eltk elHk eb1
  field_simp
  ring

/-- At the same logarithmic time ltk, the boundary line ln H₂ also takes the value lHk. -/
theorem boundary_line_at_knee (b2 dl l1 l2 b1 lHk ltk : ℝ) (hb2 : 0 < b2) (hdl : 0 < dl) (eb1 : b1 = b2 + dl)
    (elHk : lHk = b1 * b2 / dl * (l1 - l2)) (eltk : ltk = (b1 * l1 - b2 * l2) / dl) :
    b2 * (ltk - l2) = lHk := by
  subst eltk elHk eb1
  field_simp
  ring

/-- At the logarithmic time ltk + u, the grain line is ln H₁ = lHk + b2·u + dl·u. -/
theorem grain_line_relative_to_knee (b2 dl u l1 l2 b1 lHk ltk : ℝ) (hb2 : 0 < b2) (hdl : 0 < dl) (eb1 : b1 = b2 + dl)
    (elHk : lHk = b1 * b2 / dl * (l1 - l2)) (eltk : ltk = (b1 * l1 - b2 * l2) / dl) :
    b1 * (ltk + u - l1) = lHk + b2 * u + dl * u := by
  subst eltk elHk eb1
  field_simp
  ring

/-- At the logarithmic time ltk + u, the boundary line is ln H₂ = lHk + b2·u. -/
theorem boundary_line_relative_to_knee (b2 dl u l1 l2 b1 lHk ltk : ℝ) (hb2 : 0 < b2) (hdl : 0 < dl) (eb1 : b1 = b2 + dl)
    (elHk : lHk = b1 * b2 / dl * (l1 - l2)) (eltk : ltk = (b1 * l1 - b2 * l2) / dl) :
    b2 * (ltk + u - l2) = lHk + b2 * u := by
  subst eltk elHk eb1
  field_simp
  ring

/-- The probabilities that a two-site grain column is intact, (1 − p)², or has exactly one defective site, 2p(1 − p), add up to 1 − p². -/
theorem grain_column_insulating_probability (p : ℝ) (hp : 0 < p) :
    (1 - p) ^ 2 + 2 * p * (1 - p) = 1 - p ^ 2 := by
  ring

/-- At the defect probability p = x·m2/m1, the cumulative hazard m2·p + m1·p² of the column model equals (m2²/m1)·x·(1 + x). -/
theorem column_cumulative_hazard_in_reduced_time (x m1 m2 : ℝ) (hx : 0 < x) (hm1 : 0 < m1) (hm2 : 0 < m2) :
    m2 * (x * m2 / m1) + m1 * (x * m2 / m1) ^ 2 = m2 ^ 2 / m1 * x * (1 + x) := by
  field_simp

/-- For the weibit W = ln(m·x·(1 + x)) of the column model, the slope against logarithmic time, x·dW/dx, equals (1 + 2x)/(1 + x). -/
theorem column_model_local_weibull_slope (x m : ℝ) (hx : 0 < x) (hm : 0 < m) :
    x * deriv (fun x ↦ log (m * x * (1 + x))) x = (1 + 2 * x) / (1 + x) := by
  have hder : HasDerivAt (fun x ↦ log (m * x * (1 + x))) _ x :=
    (((hasDerivAt_id' _).const_mul m).fun_mul ((hasDerivAt_id' _).const_add 1)).log (by positivity)
  rw [hder.deriv]
  field_simp
  ring

/-- For Weibull slopes b1 > b2 > 0, at the logarithmic time ltr = ltk + (ln b2 − ln b1)/dl, ln(b1·H₁) equals ln(b2·H₂). This is the condition for equal hazard rates of the two populations, in logarithmic form. -/
theorem hazard_rates_equal_at_shifted_knee_time (b2 dl l1 l2 b1 ltk ltr : ℝ) (hb2 : 0 < b2) (hdl : 0 < dl) (eb1 : b1 = b2 + dl)
    (eltk : ltk = (b1 * l1 - b2 * l2) / dl) (eltr : ltr = ltk + (log b2 - log b1) / dl) :
    log b1 + b1 * (ltr - l1) = log b2 + b2 * (ltr - l2) := by
  subst eltr eltk eb1
  field_simp
  ring

end TheWeibullKneeOfAGate
